import Mathlib

/-!
# Hubbard model about the atomic limit: atomic propagators, Hubbard-I approximation and the dimer

The half-filled Hubbard model, with repulsion U > 0, is expanded in the hopping t. Here uu = U/2, and zz is the frequency variable: physically iω, but real and positive in the theorems. Denominators are assumed nonzero.

The atomic Green function is gs = zz/(zz² − uu²), and ms = uu/(zz² − uu²). With L the sum of irreducible diagrams, the lattice Green function is taken to be L/(1 − ee·L), and the self-energy, measured from the Hartree value uu, is zz − 1/L. The Hubbard-I approximation sets L = gs.

On the lattice ee is the band energy; for two sites (the dimer) it is the orbital energy ±t. Two dimer singlets lie at −uu ± Rs, with Rs = √(uu² + 4ee²). The dimer Green function is a weighted mean of the singlet part Gsing = (zz + 3ee)/((zz + ee)² − uu² − 4ee²) and a part from the threefold levels.
-/

open Real

namespace HubbardModelAboutTheAtomicLimit

/-- The propagator 1/(zz − uu) of an electron on an isolated site whose opposite-spin level is filled equals gs + ms. -/
theorem propagator_opposite_spin_filled_eq_g_add_m (zz uu gs ms : ℝ) (hzz : 0 < zz) (huu : 0 < uu) (hne : zz ^ 2 - uu ^ 2 ≠ 0)
    (hne1 : zz - uu ≠ 0) (egs : gs = zz / (zz ^ 2 - uu ^ 2))
    (ems : ms = uu / (zz ^ 2 - uu ^ 2)) :
    1 / (zz - uu) = gs + ms := by
  subst ems egs
  field_simp
  ring

/-- The propagator 1/(zz + uu) of an electron on an isolated site whose opposite-spin level is empty equals gs − ms. -/
theorem propagator_opposite_spin_empty_eq_g_sub_m (zz uu gs ms : ℝ) (hzz : 0 < zz) (huu : 0 < uu) (hne : zz ^ 2 - uu ^ 2 ≠ 0)
    (egs : gs = zz / (zz ^ 2 - uu ^ 2)) (ems : ms = uu / (zz ^ 2 - uu ^ 2)) :
    1 / (zz + uu) = gs - ms := by
  subst ems egs
  field_simp
  ring

/-- The Hubbard-I self-energy zz − 1/gs equals uu²/zz. -/
theorem hubbard_one_self_energy (zz uu gs : ℝ) (hzz : 0 < zz) (huu : 0 < uu) (hne : zz ^ 2 - uu ^ 2 ≠ 0) (hne1 : gs ≠ 0)
    (egs : gs = zz / (zz ^ 2 - uu ^ 2)) :
    zz - 1 / gs = uu ^ 2 / zz := by
  subst egs
  field_simp
  ring

/-- The Hubbard-I Green function gs/(1 − ee·gs) at band energy ee equals zz/(zz² − ee·zz − uu²). -/
theorem hubbard_one_green_function (ee zz uu gs : ℝ) (hzz : 0 < zz) (huu : 0 < uu) (hne : zz ^ 2 - uu ^ 2 ≠ 0)
    (hne1 : 1 - ee * gs ≠ 0) (hne2 : zz ^ 2 - ee * zz - uu ^ 2 ≠ 0)
    (egs : gs = zz / (zz ^ 2 - uu ^ 2)) :
    gs / (1 - ee * gs) = zz / (zz ^ 2 - ee * zz - uu ^ 2) := by
  subst egs
  field_simp
  ring

/-- The two pole terms at zz = −ee ± Rs, with weights (1 ± 2ee/Rs)/2, add up to the singlet part Gsing of the dimer Green function. -/
theorem dimer_singlet_poles_sum_to_singlet_part (ee zz uu Gsing Rs : ℝ) (hzz : 0 < zz) (huu : 0 < uu)
    (hne : (zz + ee) ^ 2 - uu ^ 2 - 4 * ee ^ 2 ≠ 0) (hne1 : 2 * (zz + ee - Rs) ≠ 0)
    (hne2 : Rs ≠ 0) (hne3 : 2 * (zz + ee + Rs) ≠ 0)
    (eGsing : Gsing = (zz + 3 * ee) / ((zz + ee) ^ 2 - uu ^ 2 - 4 * ee ^ 2))
    (eRs : Rs = √(uu ^ 2 + 4 * ee ^ 2)) :
    (1 + 2 * ee / Rs) / (2 * (zz + ee - Rs)) + (1 - 2 * ee / Rs) / (2 * (zz + ee + Rs)) = Gsing := by
  subst eRs eGsing
  grind

/-- The singlet part of the dimer Green function minus the part (zz − ee)/((zz − ee)² − uu²) from the threefold levels has derivative −4ms² with respect to the orbital energy ee at ee = 0. -/
theorem dimer_singlet_minus_threefold_part_deriv_at_zero (zz uu ms : ℝ) (hzz : 0 < zz) (huu : 0 < uu) (hne : zz ^ 2 - uu ^ 2 ≠ 0)
    (hne1 : (zz + 0) ^ 2 - uu ^ 2 - 4 * 0 ^ 2 ≠ 0) (hne2 : (zz - 0) ^ 2 - uu ^ 2 ≠ 0)
    (ems : ms = uu / (zz ^ 2 - uu ^ 2)) :
    deriv (fun ee ↦ (zz + 3 * ee) / ((zz + ee) ^ 2 - uu ^ 2 - 4 * ee ^ 2) - (zz - ee) / ((zz - ee) ^ 2 - uu ^ 2)) 0 = (-4) * ms ^ 2 := by
  subst ems
  have hder : HasDerivAt (fun ee ↦ (zz + 3 * ee) / ((zz + ee) ^ 2 - uu ^ 2 - 4 * ee ^ 2) - (zz - ee) / ((zz - ee) ^ 2 - uu ^ 2)) _ 0 :=
    ((((hasDerivAt_id' _).const_mul 3).const_add zz).fun_div (((((hasDerivAt_id' _).const_add zz).fun_pow 2).sub_const (uu ^ 2)).fun_sub (((hasDerivAt_id' _).fun_pow 2).const_mul 4)) (by positivity)).fun_sub (((hasDerivAt_id' _).const_sub zz).fun_div ((((hasDerivAt_id' _).const_sub zz).fun_pow 2).sub_const (uu ^ 2)) (by positivity))
  rw [hder.deriv]
  grind

end HubbardModelAboutTheAtomicLimit
